import Mathlib

/-!
# Occupation profiles in one channel of a carbon nanotube shell

A shell of a multiwalled carbon nanotube of length Lz joins electrode 1, at z = 0, to electrode 2, at z = Lz; z is the axial position. The electrodes are non-reflecting reservoirs with Fermi occupations f1 and f2 at the energy considered. Transport is steady, and electrons backscatter elastically within a channel, without interference, with mean free path lam.

In one channel, pp is the occupation of the state moving towards larger z and pm that of the state moving the other way. The kinetic equations are d(pp)/dz = −(pp − pm)/lam and −d(pm)/dz = (pp − pm)/lam, with pp = f1 at z = 0 and pm = f2 at z = Lz.

The theorems check the profiles pp = f1 − (f1 − f2)·z/(lam + Lz) and pm = pp − (f1 − f2)·lam/(lam + Lz), where lam/(lam + Lz) is the transmission. The quantities lam, Lz, z, f1, f2 are assumed positive.
-/

open Real

namespace OccupationProfilesInOneChannelOf

/-- The derivative with respect to z of the linear occupation profile pp of the forward-moving electrons equals −(pp − pm)/lam. -/
theorem forward_occupation_satisfies_kinetic_equation (lam Lz z f1 f2 pp pm : ℝ) (hlam : 0 < lam) (hLz : 0 < Lz) (hz : 0 < z) (hf1 : 0 < f1)
    (hf2 : 0 < f2) (epp : pp = f1 - (f1 - f2) * z / (lam + Lz))
    (epm : pm = pp - (f1 - f2) * lam / (lam + Lz)) :
    deriv (fun z ↦ f1 - (f1 - f2) * z / (lam + Lz)) z = (-(pp - pm)) / lam := by
  subst epm epp
  have hder : HasDerivAt (fun z ↦ f1 - (f1 - f2) * z / (lam + Lz)) _ z :=
    (((hasDerivAt_id' _).const_mul (f1 - f2)).div_const (lam + Lz)).const_sub f1
  rw [hder.deriv]
  field_simp
  ring

/-- Minus the derivative with respect to z of the linear occupation profile pm of the backward-moving electrons equals (pp − pm)/lam. -/
theorem backward_occupation_satisfies_kinetic_equation (lam Lz z f1 f2 pp pm : ℝ) (hlam : 0 < lam) (hLz : 0 < Lz) (hz : 0 < z) (hf1 : 0 < f1)
    (hf2 : 0 < f2) (epp : pp = f1 - (f1 - f2) * z / (lam + Lz))
    (epm : pm = pp - (f1 - f2) * lam / (lam + Lz)) :
    -deriv (fun z ↦ f1 - (f1 - f2) * z / (lam + Lz) - (f1 - f2) * lam / (lam + Lz)) z = (pp - pm) / lam := by
  subst epm epp
  have hder : HasDerivAt (fun z ↦ f1 - (f1 - f2) * z / (lam + Lz) - (f1 - f2) * lam / (lam + Lz)) _ z :=
    ((((hasDerivAt_id' _).const_mul (f1 - f2)).div_const (lam + Lz)).const_sub f1).sub_const ((f1 - f2) * lam / (lam + Lz))
  rw [hder.deriv]
  field_simp
  ring

/-- At z = Lz, the occupation profile of the backward-moving electrons equals the Fermi occupation f2 of electrode 2. -/
theorem backward_occupation_matches_second_electrode (lam Lz f1 f2 : ℝ) (hlam : 0 < lam) (hLz : 0 < Lz) (hf1 : 0 < f1) (hf2 : 0 < f2) :
    f1 - (f1 - f2) * Lz / (lam + Lz) - (f1 - f2) * lam / (lam + Lz) = f2 := by
  field_simp
  ring

end OccupationProfilesInOneChannelOf
